import Mathlib

/-!
# Residual gap of the smoothed penalty method at a conical intersection

The lowest point, at energy E₀, of the seam where two electronic states cross is sought by minimising their mean energy plus sig·P(D). Here P(D) = D²/(D + al) is the penalty, D the energy gap, sig > 0 a dimensionless weight and al > 0 a smoothing energy. The premises are a linear cone, D = √((g·x)² + (h·y)²) in branching-plane coordinates x, y, and a mean energy with constant slopes s_x, s_y along them. The lowest mean energy at gap D is then E₀ − lam·D, with seam multiplier lam = √((s_x/g)² + (s_y/h)²). Measured from E₀, the objective reduces to −lam·D + sig·P(D). For sig > lam > 0, ep = lam/sig and q = √(1 − ep), so lam = sig·(1 − q²); the residual gap at the minimum is al·(1/q − 1). The symbol d is a prescribed gap. Derivatives are with respect to D.
-/

open Real

namespace ResidualGapOfTheSmoothedPenalty

/-- For a positive gap D, the penalty D²/(D + al) equals D − al plus the remainder al²/(D + al). -/
theorem penalty_eq_linear_part_add_remainder (D al : ℝ) (hD : 0 < D) (hal : 0 < al) :
    D ^ 2 / (D + al) = D - al + al ^ 2 / (D + al) := by
  field_simp
  ring

/-- At a positive gap D, the slope of the penalty is P′(D) = 1 − al²/(D + al)². -/
theorem penalty_slope_eq_one_sub_square (D al : ℝ) (hD : 0 < D) (hal : 0 < al) :
    deriv (fun D ↦ D ^ 2 / (D + al)) D = 1 - al ^ 2 / (D + al) ^ 2 := by
  have hder : HasDerivAt (fun D ↦ D ^ 2 / (D + al)) _ D :=
    ((hasDerivAt_id' _).fun_pow 2).fun_div ((hasDerivAt_id' _).add_const al) (by positivity)
  rw [hder.deriv]
  field_simp
  ring

/-- At a positive gap D, the slope of the penalty has the factored form P′(D) = D·(D + 2·al)/(D + al)². -/
theorem penalty_slope_factored (D al : ℝ) (hD : 0 < D) (hal : 0 < al) :
    deriv (fun D ↦ D ^ 2 / (D + al)) D = D * (D + 2 * al) / (D + al) ^ 2 := by
  have hder : HasDerivAt (fun D ↦ D ^ 2 / (D + al)) _ D :=
    ((hasDerivAt_id' _).fun_pow 2).fun_div ((hasDerivAt_id' _).add_const al) (by positivity)
  rw [hder.deriv]
  ring

/-- At a positive gap D, the reduced objective −lam·D + sig·P(D) has the slope sig − lam − sig·al²/(D + al)². -/
theorem reduced_objective_slope (D al sig lam : ℝ) (hD : 0 < D) (hal : 0 < al) (hsig : 0 < sig) (hlam : 0 < lam) :
    deriv (fun D ↦ (-lam) * D + sig * D ^ 2 / (D + al)) D = sig - lam - sig * al ^ 2 / (D + al) ^ 2 := by
  have hder : HasDerivAt (fun D ↦ (-lam) * D + sig * D ^ 2 / (D + al)) _ D :=
    ((hasDerivAt_id' _).const_mul (-lam)).fun_add ((((hasDerivAt_id' _).fun_pow 2).const_mul sig).fun_div ((hasDerivAt_id' _).add_const al) (by positivity))
  rw [hder.deriv]
  field_simp
  ring

/-- For 0 < ep < 1, the slope of the weighted penalty sig·P at the gap al·(1/√(1 − ep) − 1) equals sig·ep, which is the seam multiplier. -/
theorem weighted_penalty_slope_at_residual_gap_eq_multiplier (al sig ep : ℝ) (hal : 0 < al) (hsig : 0 < sig) (hep : 0 < ep)
    (hne : al * (1 / √(1 - ep) - 1) + al ≠ 0) (hne1 : √(1 - ep) ≠ 0) :
    deriv (fun D ↦ sig * D ^ 2 / (D + al)) (al * (1 / √(1 - ep) - 1)) = sig * ep := by
  have hder : HasDerivAt (fun D ↦ sig * D ^ 2 / (D + al)) _ (al * (1 / √(1 - ep) - 1)) :=
    (((hasDerivAt_id' _).fun_pow 2).const_mul sig).fun_div ((hasDerivAt_id' _).add_const al) (by positivity)
  rw [hder.deriv]
  grind

/-- For a prescribed gap d > 0, the penalty slope P′(d) times the weight lam·(d + al)²/(d·(d + 2·al)) equals the seam multiplier lam. -/
theorem weight_for_prescribed_gap_satisfies_stationarity (al lam d : ℝ) (hal : 0 < al) (hlam : 0 < lam) (hd : 0 < d) :
    deriv (fun D ↦ D ^ 2 / (D + al)) d * lam * (d + al) ^ 2 / (d * (d + 2 * al)) = lam := by
  have hder : HasDerivAt (fun D ↦ D ^ 2 / (D + al)) _ d :=
    ((hasDerivAt_id' _).fun_pow 2).fun_div ((hasDerivAt_id' _).add_const al) (by positivity)
  rw [hder.deriv]
  field_simp
  ring

/-- With the seam multiplier written as sig·(1 − q²) and q > 0, the reduced objective at the gap al·(1/q − 1), measured from E₀, equals −sig·al·(1 − q)². -/
theorem reduced_objective_value_at_residual_gap (al sig q : ℝ) (hal : 0 < al) (hsig : 0 < sig) (hq : 0 < q)
    (hne : al * (1 / q - 1) + al ≠ 0) :
    (-sig) * (1 - q ^ 2) * (al * (1 / q - 1)) + sig * (al * (1 / q - 1)) ^ 2 / (al * (1 / q - 1) + al) = (-sig) * al * (1 - q) ^ 2 := by
  field_simp
  ring

end ResidualGapOfTheSmoothedPenalty
